import Mathlib

/-!
# Gate-induced electron density in graphene

A gate at positive voltage Vs, measured from the neutral point, induces electrons in a uniform graphene sheet at zero temperature. The bands are linear, E = ±hs·vs·|k|, with fourfold degeneracy; hs is the reduced Planck constant and vs the band velocity. The insulating layer between gate and sheet has the constant capacitance per area Cs, and qs is the elementary charge. Vs is the sum of the Fermi energy divided by qs and the voltage across this layer. This gives the electron density per area n = Cs·Vs/qs + nQs·(1 − √(1 + 2x)), with the density scale nQs = (π/2)·(Cs·hs·vs/qs²)² and the dimensionless voltage x = Cs·Vs/(qs·nQs).
-/

open Real

namespace GateInducedElectronDensityInGraphene

/-- For positive dimensionless voltage x, the scaled electron density n/nQs = 1 + x − √(1 + 2x) equals half the square of √(1 + 2x) − 1. -/
theorem scaled_density_eq_half_square (x : ℝ) (hx : 0 < x) :
    1 + x - √(1 + 2 * x) = (√(1 + 2 * x) - 1) ^ 2 / 2 := by
  grind

/-- The density nQs·x²/2, with x = Cs·Vs/(qs·nQs), equals (qs·Vs/(hs·vs))²/π, the electron density of a sheet with Fermi energy qs·Vs. The capacitance Cs cancels. -/
theorem quadratic_density_eq_band_density (Cs qs hs vs Vs nQs : ℝ) (hCs : 0 < Cs) (hqs : 0 < qs) (hhs : 0 < hs) (hvs : 0 < vs)
    (hVs : 0 < Vs) (enQs : nQs = π / 2 * (Cs * hs * vs / qs ^ 2) ^ 2) :
    nQs * (Cs * Vs / (qs * nQs)) ^ 2 / 2 = (qs * Vs / (hs * vs)) ^ 2 / π := by
  subst enQs
  field_simp

/-- The capacitance per area seen at the gate, qs times the derivative of the electron density with respect to the gate voltage, equals Cs·(1 − 1/√(1 + 2x)) with x = Cs·Vs/(qs·nQs). -/
theorem gate_capacitance_eq_charge_mul_deriv_density (Cs qs hs vs Vs nQs : ℝ) (hCs : 0 < Cs) (hqs : 0 < qs) (hhs : 0 < hs) (hvs : 0 < vs)
    (hVs : 0 < Vs) (enQs : nQs = π / 2 * (Cs * hs * vs / qs ^ 2) ^ 2) :
    qs * deriv (fun Vs ↦ Cs * Vs / qs + π / 2 * (Cs * hs * vs / qs ^ 2) ^ 2 * (1 - √(1 + 2 * Cs * Vs / (qs * (π / 2 * (Cs * hs * vs / qs ^ 2) ^ 2))))) Vs = Cs * (1 - 1 / √(1 + 2 * Cs * Vs / (qs * nQs))) := by
  subst enQs
  have hder : HasDerivAt (fun Vs ↦ Cs * Vs / qs + π / 2 * (Cs * hs * vs / qs ^ 2) ^ 2 * (1 - √(1 + 2 * Cs * Vs / (qs * (π / 2 * (Cs * hs * vs / qs ^ 2) ^ 2))))) _ Vs :=
    (((hasDerivAt_id' _).const_mul Cs).div_const qs).fun_add (((((((hasDerivAt_id' _).const_mul (2 * Cs)).div_const (qs * (π / 2 * (Cs * hs * vs / qs ^ 2) ^ 2))).const_add 1).sqrt (by positivity)).const_sub 1).const_mul (π / 2 * (Cs * hs * vs / qs ^ 2) ^ 2))
  rw [hder.deriv]
  field_simp
  ring

end GateInducedElectronDensityInGraphene
